import Mathlib

/-!
# Inverter current and sensing time of a latch

A sense latch consists of two identical inverters, each driving the input of the other. In each inverter, the n-channel and p-channel transistors are matched and follow the square law in saturation, with gain factor b, channel-length parameter la and threshold magnitude Th. At the balanced point, input and output sit at half the supply voltage, Vo + Th, where Vo is the gate overdrive. The deviations from this point are u at the input and w at the output. In is the n-channel current out of the output node, Ip the p-channel current into it. gmS is the total transconductance and goS the total output conductance of the two transistors at balance. In the linear description, the voltage difference between the latch nodes grows exponentially with time constant ts, from the initial value p to the target value q, which takes the time ts · ln(q/p).
-/

open Real

namespace InverterCurrentAndSensingTimeOf

/-- For positive deviations u and w, the net current into the output node is −gmS · u − goS · w − b · la · u² · w. It has two linear terms and one cubic term, and no quadratic term. -/
theorem inverter_net_current_eq_linear_plus_cubic (b la Vo Th u w In Ip gmS goS : ℝ) (hb : 0 < b) (hla : 0 < la) (hVo : 0 < Vo)
    (hTh : 0 < Th) (hu : 0 < u) (hw : 0 < w)
    (eIn : In = b / 2 * (Vo + u) ^ 2 * (1 + la * (Vo + Th + w)))
    (eIp : Ip = b / 2 * (Vo - u) ^ 2 * (1 + la * (Vo + Th - w)))
    (egmS : gmS = 2 * b * Vo * (1 + la * (Vo + Th))) (egoS : goS = b * la * Vo ^ 2) :
    Ip - In = (-gmS) * u - goS * w - b * la * u ^ 2 * w := by
  subst egoS egmS eIp eIn
  ring

/-- The negative derivative of the net output current with respect to the input deviation, taken at the balanced point, is the total transconductance 2 · b · Vo · (1 + la · (Vo + Th)). -/
theorem transconductance_eq_neg_deriv_current_input (b la Vo Th gmS : ℝ) (hb : 0 < b) (hla : 0 < la) (hVo : 0 < Vo) (hTh : 0 < Th)
    (egmS : gmS = 2 * b * Vo * (1 + la * (Vo + Th))) :
    -deriv (fun u ↦ b / 2 * (Vo - u) ^ 2 * (1 + la * (Vo + Th - 0)) - b / 2 * (Vo + u) ^ 2 * (1 + la * (Vo + Th + 0))) 0 = gmS := by
  subst egmS
  have hder : HasDerivAt (fun u ↦ b / 2 * (Vo - u) ^ 2 * (1 + la * (Vo + Th - 0)) - b / 2 * (Vo + u) ^ 2 * (1 + la * (Vo + Th + 0))) _ 0 :=
    (((((hasDerivAt_id' _).const_sub Vo).fun_pow 2).const_mul (b / 2)).mul_const (1 + la * (Vo + Th - 0))).fun_sub (((((hasDerivAt_id' _).const_add Vo).fun_pow 2).const_mul (b / 2)).mul_const (1 + la * (Vo + Th + 0)))
  rw [hder.deriv]
  ring

/-- The negative derivative of the net output current with respect to the output deviation, taken at the balanced point, is the total output conductance b · la · Vo². -/
theorem output_conductance_eq_neg_deriv_current_output (b la Vo Th goS : ℝ) (hb : 0 < b) (hla : 0 < la) (hVo : 0 < Vo) (hTh : 0 < Th)
    (egoS : goS = b * la * Vo ^ 2) :
    -deriv (fun w ↦ b / 2 * (Vo - 0) ^ 2 * (1 + la * (Vo + Th - w)) - b / 2 * (Vo + 0) ^ 2 * (1 + la * (Vo + Th + w))) 0 = goS := by
  subst egoS
  have hder : HasDerivAt (fun w ↦ b / 2 * (Vo - 0) ^ 2 * (1 + la * (Vo + Th - w)) - b / 2 * (Vo + 0) ^ 2 * (1 + la * (Vo + Th + w))) _ 0 :=
    (((((hasDerivAt_id' _).const_sub (Vo + Th)).const_mul la).const_add 1).const_mul (b / 2 * (Vo - 0) ^ 2)).fun_sub (((((hasDerivAt_id' _).const_add (Vo + Th)).const_mul la).const_add 1).const_mul (b / 2 * (Vo + 0) ^ 2))
  rw [hder.deriv]
  ring

/-- The ratio of total transconductance to total output conductance is 2 + 2 · Th / Vo + 2 / (la · Vo). -/
theorem transconductance_to_output_conductance_ratio (b la Vo Th gmS goS : ℝ) (hb : 0 < b) (hla : 0 < la) (hVo : 0 < Vo) (hTh : 0 < Th)
    (egmS : gmS = 2 * b * Vo * (1 + la * (Vo + Th))) (egoS : goS = b * la * Vo ^ 2) :
    gmS / goS = 2 + 2 * Th / Vo + 2 / (la * Vo) := by
  subst egoS egmS
  field_simp
  ring

/-- The derivative of the sensing time ts · ln(q/p) with respect to the initial voltage difference p is −ts / p. -/
theorem deriv_sensing_time_initial_difference (p q ts : ℝ) (hp : 0 < p) (hq : 0 < q) (hts : 0 < ts) :
    deriv (fun p ↦ ts * log (q / p)) p = (-ts) / p := by
  have hder : HasDerivAt (fun p ↦ ts * log (q / p)) _ p :=
    (((hasDerivAt_const _ q).fun_div (hasDerivAt_id' _) (by positivity)).log (by positivity)).const_mul ts
  rw [hder.deriv]
  field_simp
  ring

end InverterCurrentAndSensingTimeOf
